import Mathlib

/-!
# Spin correlations and susceptibility in a mean-field model of paramagnetic EuO

Paramagnetic EuO is modelled as a nearest-neighbour Heisenberg ferromagnet of spins S on an fcc lattice with cubic lattice constant a. The premises are mean-field response and the fluctuation–susceptibility relation at every wavevector. Write t = (T−Tc)/Tc, with Tc the Curie temperature, and σ = S(S+1)/3.

The summed connected correlation divided by σ is Γ, the susceptibility relative to Curie's law. At zero field it equals Γ₀ = 1+1/t, and the correlation length is ξ = a/√(12t). A sphere of radius R, with a ≪ R ≪ ξ, collects approximately Γ₀u²/2, where u = R/ξ = s√(12t) and s = R/a.

In a field, the scaled magnetisation is p = (m/σ)√(wΓ₀), with m the mean spin component along the field and w = (6σ+1)/30. To cubic order the scaled field is v = p+p³, and Γ/Γ₀ = 1/(dv/dp).
-/

open Real

namespace SpinCorrelationsAndSusceptibilityInA

/-- For t > 0 and s = R/a > 0, the leading term Γ₀u²/2 of the correlation summed within radius R, with Γ₀ = 1 + 1/t and u = s√(12t), equals 6(1 + t)s². -/
theorem leading_partial_correlation_sum_proportional_to_radius_squared (s t : ℝ) (hs : 0 < s) (ht : 0 < t) :
    (1 + 1 / t) * (s * √(12 * t)) ^ 2 / 2 = 6 * (1 + t) * s ^ 2 := by
  field_simp
  rw [Real.sq_sqrt (by positivity)]
  ring

/-- For the scaled equation of state v = p + p³, at a scaled magnetisation p > 0 where dv/dp is nonzero, the susceptibility ratio Γ/Γ₀ = 1/(dv/dp) equals 1/(1 + 3p²). -/
theorem susceptibility_ratio_from_cubic_equation_of_state (p : ℝ) (hp : 0 < p) (hne : deriv (fun p ↦ p + p ^ 3) p ≠ 0) :
    1 / deriv (fun p ↦ p + p ^ 3) p = 1 / (1 + 3 * p ^ 2) := by
  have hder : HasDerivAt (fun p ↦ p + p ^ 3) _ p :=
    (hasDerivAt_id' _).fun_add ((hasDerivAt_id' _).fun_pow 3)
  rw [hder.deriv]
  ring

end SpinCorrelationsAndSusceptibilityInA
